import Mathlib

/-!
# Oxide growth on silicon with first-order loss of atomic oxygen

A planar oxide of thickness X grows on silicon from O atoms that diffuse quasi-steadily from the outer surface (depth x = 0) to the interface (x = X) and are lost at a first-order rate kᵣ. Cs is their concentration just inside the surface, Ds their diffusivity, Ls = √(Ds/kᵣ) the decay length, kk the interface reaction velocity, and Ns the number of O atoms incorporated per unit oxide volume. All are positive.

With β = kk·Ls/Ds, the model's concentration profile is
C(x) = Cs·[cosh((X−x)/Ls) + β·sinh((X−x)/Ls)]/[cosh(X/Ls) + β·sinh(X/Ls)].
The flux reacting at the interface, written Fx, is
F(X) = kk·Cs/[cosh(X/Ls) + β·sinh(X/Ls)],
and the oxide advances with time t by Ns·dX/dt = F. The growth law is
t(X) = Ns/(kk·Cs)·[Ls·sinh(X/Ls) + (kk·Ls²/Ds)·(cosh(X/Ls) − 1)].
-/

open Real

namespace OxideGrowthOnSiliconWithFirst

/-- At the outer surface x = 0, the concentration profile takes the value Cs. -/
theorem profile_at_outer_surface_eq_surface_concentration (X Ls Ds kk Cs : ℝ) (hX : 0 < X) (hLs : 0 < Ls) (hDs : 0 < Ds) (hkk : 0 < kk)
    (hCs : 0 < Cs) :
    Cs * (cosh ((X - 0) / Ls) + kk * Ls / Ds * sinh ((X - 0) / Ls)) / (cosh (X / Ls) + kk * Ls / Ds * sinh (X / Ls)) = Cs := by
  field_simp
  ring

/-- For the profile C(x), the diffusive flux −Ds·dC/dx at the interface x = X equals the reacting flux kk·C(X). -/
theorem diffusive_flux_eq_reacting_flux_at_interface (X Ls Ds kk Cs : ℝ) (hX : 0 < X) (hLs : 0 < Ls) (hDs : 0 < Ds) (hkk : 0 < kk)
    (hCs : 0 < Cs) :
    (-Ds) * deriv (fun x ↦ Cs * (cosh ((X - x) / Ls) + kk * Ls / Ds * sinh ((X - x) / Ls)) / (cosh (X / Ls) + kk * Ls / Ds * sinh (X / Ls))) X = kk * (Cs * (cosh ((X - X) / Ls) + kk * Ls / Ds * sinh ((X - X) / Ls)) / (cosh (X / Ls) + kk * Ls / Ds * sinh (X / Ls))) := by
  have hder : HasDerivAt (fun x ↦ Cs * (cosh ((X - x) / Ls) + kk * Ls / Ds * sinh ((X - x) / Ls)) / (cosh (X / Ls) + kk * Ls / Ds * sinh (X / Ls))) _ X :=
    (((((hasDerivAt_id' _).const_sub X).div_const Ls).cosh.fun_add ((((hasDerivAt_id' _).const_sub X).div_const Ls).sinh.const_mul (kk * Ls / Ds))).const_mul Cs).div_const (cosh (X / Ls) + kk * Ls / Ds * sinh (X / Ls))
  rw [hder.deriv]
  simp only [Real.sinh_eq, Real.cosh_eq, Real.tanh_eq_sinh_div_cosh]
  field_simp
  ring

/-- The growth law t(X) satisfies dt/dX = Ns/Fx: the time per unit added thickness is the density of incorporated O atoms divided by the interface flux. -/
theorem growth_time_derivative_eq_density_div_flux (X Ls Ds kk Cs Ns Fx : ℝ) (hX : 0 < X) (hLs : 0 < Ls) (hDs : 0 < Ds) (hkk : 0 < kk)
    (hCs : 0 < Cs) (hNs : 0 < Ns)
    (eFx : Fx = kk * Cs / (cosh (X / Ls) + kk * Ls / Ds * sinh (X / Ls))) :
    deriv (fun X ↦ Ns / (kk * Cs) * (Ls * sinh (X / Ls) + kk * Ls ^ 2 / Ds * (cosh (X / Ls) - 1))) X = Ns / Fx := by
  subst eFx
  have hder : HasDerivAt (fun X ↦ Ns / (kk * Cs) * (Ls * sinh (X / Ls) + kk * Ls ^ 2 / Ds * (cosh (X / Ls) - 1))) _ X :=
    ((((hasDerivAt_id' _).div_const Ls).sinh.const_mul Ls).fun_add ((((hasDerivAt_id' _).div_const Ls).cosh.sub_const 1).const_mul (kk * Ls ^ 2 / Ds))).const_mul (Ns / (kk * Cs))
  rw [hder.deriv]
  field_simp

/-- The quantity −(dF/dX)/Ns · Ls²/Ds, which in the model is the fractional rate of decrease of the interface flux times the loss time 1/kᵣ, equals β·(Cs/Ns)·(sinh u + β·cosh u)/(cosh u + β·sinh u)², where u = X/Ls. -/
theorem fractional_flux_decrease_per_loss_time (X Ls Ds kk Cs Ns : ℝ) (hX : 0 < X) (hLs : 0 < Ls) (hDs : 0 < Ds) (hkk : 0 < kk)
    (hCs : 0 < Cs) (hNs : 0 < Ns) :
    (-deriv (fun X ↦ kk * Cs / (cosh (X / Ls) + kk * Ls / Ds * sinh (X / Ls))) X) / Ns * Ls ^ 2 / Ds = kk * Ls / Ds * (Cs / Ns) * (sinh (X / Ls) + kk * Ls / Ds * cosh (X / Ls)) / (cosh (X / Ls) + kk * Ls / Ds * sinh (X / Ls)) ^ 2 := by
  have hder : HasDerivAt (fun X ↦ kk * Cs / (cosh (X / Ls) + kk * Ls / Ds * sinh (X / Ls))) _ X :=
    (hasDerivAt_const _ (kk * Cs)).fun_div (((hasDerivAt_id' _).div_const Ls).cosh.fun_add (((hasDerivAt_id' _).div_const Ls).sinh.const_mul (kk * Ls / Ds))) (by positivity)
  rw [hder.deriv]
  field_simp
  ring

end OxideGrowthOnSiliconWithFirst
